import Mathlib

/-!
# Sticking probability of a hole at a screened acceptor

A hole in an excited state of an acceptor exchanges energy with acoustic phonons in small steps until it reaches the ground state (it sticks) or the valence band. The band is isotropic and parabolic, the orbits are classical, and the ground state is taken as infinitely deep. For the bare Coulomb energy −A/r, the sticking probability is P₀(u) = 1 − (1 + u)e^(−u). Screening changes the potential energy to −(A/r)e^(−r/λ), with screening length λ.

The parameter d is A/(λkT), with temperature T and Boltzmann constant k. The symbol u is a binding energy divided by kT: in the first theorem the actual depth below the band edge in the screened potential, in the second the depth for the isolated, unscreened acceptor. Weak screening reduces the latter depth to u − d. The expressions in d are first-order forms for small d.
-/

open Real

namespace StickingProbabilityOfAHoleAt

/-- The sticking probability, written as a quotient of first-order forms, has the derivative u e^(−u) with respect to the screening parameter d at d = 0. The actual depth u of the excited state is held fixed. -/
theorem sticking_probability_slope_at_fixed_actual_depth (u : ℝ) (hu : 0 < u) :
    deriv (fun d ↦ (1 - (1 + u) * exp (-u) + d * (1 - exp (-u))) / (1 + d)) 0 = u * exp (-u) := by
  have hder : HasDerivAt (fun d ↦ (1 - (1 + u) * exp (-u) + d * (1 - exp (-u))) / (1 + d)) _ 0 :=
    (((hasDerivAt_id' _).mul_const (1 - exp (-u))).const_add (1 - (1 + u) * exp (-u))).fun_div ((hasDerivAt_id' _).const_add 1) (by positivity)
  rw [hder.deriv]
  ring

/-- At a fixed isolated-acceptor depth u, the sticking probability with both the level shift and the first-order friction correction has zero derivative with respect to d at d = 0. -/
theorem level_shift_and_friction_change_cancel_at_first_order (u : ℝ) (hu : 0 < u) :
    deriv (fun d ↦ 1 - (1 + u - d) * exp (-(u - d)) + d * u * exp (-u)) 0 = 0 := by
  have hder : HasDerivAt (fun d ↦ 1 - (1 + u - d) * exp (-(u - d)) + d * u * exp (-u)) _ 0 :=
    ((((hasDerivAt_id' _).const_sub (1 + u)).fun_mul ((hasDerivAt_id' _).const_sub u).fun_neg.exp).const_sub 1).fun_add (((hasDerivAt_id' _).mul_const u).mul_const (exp (-u)))
  rw [hder.deriv]
  ring

end StickingProbabilityOfAHoleAt
